import Mathlib

/-!
# Oxide coverage and etch rate of a metal film with a background oxidant

A metal film is etched by chlorine under ion bombardment while a background oxidant turns bare surface sites to oxide. Oxide sites do not etch, and only ions clear them, leaving bare metal. All sites are alike, and the fluxes and surface parameters are constant.

The symbol a is the sticking probability on bare metal times the oxidant flux, and b is the number of oxide sites cleared per ion landing on oxide times the ion flux. The number of surface sites per unit area is n0. The fraction of sites that are oxide is q at time zero and th at time t. The etch rate without oxidant, at the same chlorine and ion fluxes, is r0, and the steady etch rate with oxidant is r0/(1 + a/b).
-/

open Real

namespace OxideCoverageAndEtchRateOf

/-- The oxide coverage a/(a + b) + (q − a/(a + b))·exp(−(a + b)t/n0) satisfies the site balance: n0 times its time derivative equals the conversion rate a(1 − th) minus the clearing rate b·th. -/
theorem exponential_coverage_satisfies_site_balance (a b n0 t q th : ℝ) (ha : 0 < a) (hb : 0 < b) (hn0 : 0 < n0) (ht : 0 < t) (hq : 0 < q)
    (eth : th = a / (a + b) + (q - a / (a + b)) * exp ((-(a + b)) * t / n0)) :
    n0 * deriv (fun t ↦ a / (a + b) + (q - a / (a + b)) * exp ((-(a + b)) * t / n0)) t = a * (1 - th) - b * th := by
  subst eth
  have hder : HasDerivAt (fun t ↦ a / (a + b) + (q - a / (a + b)) * exp ((-(a + b)) * t / n0)) _ t :=
    ((((hasDerivAt_id' _).const_mul (-(a + b))).div_const n0).exp.const_mul (q - a / (a + b))).const_add (a / (a + b))
  rw [hder.deriv]
  field_simp
  ring

/-- At time zero, the exponential expression for the oxide coverage equals the initial coverage q. -/
theorem exponential_coverage_starts_at_initial_value (a b n0 q : ℝ) (ha : 0 < a) (hb : 0 < b) (hn0 : 0 < n0) (hq : 0 < q) :
    a / (a + b) + (q - a / (a + b)) * exp ((-(a + b)) * 0 / n0) = q := by
  norm_num

/-- The derivative of the logarithm of the steady etch rate with respect to a, multiplied by a, equals minus the steady oxide coverage a/(a + b). -/
theorem log_sensitivity_of_steady_etch_rate_to_oxidant (a b r0 : ℝ) (ha : 0 < a) (hb : 0 < b) (hr0 : 0 < r0) :
    a * deriv (fun a ↦ log (r0 / (1 + a / b))) a = (-a) / (a + b) := by
  have hder : HasDerivAt (fun a ↦ log (r0 / (1 + a / b))) _ a :=
    ((hasDerivAt_const _ r0).fun_div (((hasDerivAt_id' _).div_const b).const_add 1) (by positivity)).log (by positivity)
  rw [hder.deriv]
  field_simp
  ring

end OxideCoverageAndEtchRateOf
